import Mathlib

/-!
# Kisliuk dose law for Cl₂ on Si(100) with a mobile precursor

Cl₂ strikes an initially empty Si(100) surface at constant flux. A molecule first enters a mobile precursor state of negligible duration and may then be captured. Each capture bonds one Cl atom and fills one site, the other atom leaves, and no bonded chlorine is lost.

The coverage th is the number of filled sites divided by the number of all sites. The constant precursor parameter k enters through the Kisliuk capture probability S = S₀ (1 − th)/(1 − th + k·th), where S₀ is its value on the empty surface. The scaled dose is S₀ times the number of molecules that have arrived per site. As a function of coverage it is (1 − k)·th − k·log(1 − th), with log the natural logarithm.
-/

open Real

namespace KisliukDoseLawForClOn

/-- The derivative of the scaled dose with respect to the coverage is (1 − th + k·th)/(1 − th), which is the Kisliuk ratio S₀/S. -/
theorem deriv_scaled_dose_wrt_coverage (th k : ℝ) (hth : 0 < th) (hk : 0 < k) (hne : 1 - th ≠ 0) :
    deriv (fun th ↦ (1 - k) * th - k * log (1 - th)) th = (1 - th + k * th) / (1 - th) := by
  have hder : HasDerivAt (fun th ↦ (1 - k) * th - k * log (1 - th)) _ th :=
    ((hasDerivAt_id' _).const_mul (1 - k)).fun_sub ((((hasDerivAt_id' _).const_sub 1).log hne).const_mul k)
  rw [hder.deriv]
  field_simp
  ring

/-- For k = 0, the scaled dose equals the coverage. -/
theorem scaled_dose_eq_coverage_of_k_zero (th : ℝ) (hth : 0 < th) :
    (1 - 0) * th - 0 * log (1 - th) = th := by
  ring

/-- For k = 1, the case of Langmuir uptake, the scaled dose equals the negative logarithm of the fraction of empty sites. -/
theorem scaled_dose_eq_neg_log_of_k_one (th : ℝ) (hth : 0 < th) :
    (1 - 1) * th - 1 * log (1 - th) = -log (1 - th) := by
  ring

end KisliukDoseLawForClOn
